import Mathlib

/-!
# Net generation and its linearisation remainder in a model CdTe solar cell

In the field-free layer of a model CdTe solar cell, excess electrons of density n diffuse and recombine at the saturating rate U = n/[τ(1 + n/nₛ)], with lifetime τ and saturation density nₛ. Generation is uniform and chosen as G = nₛ/τ, so U/G = (n/nₛ)/(1 + n/nₛ). With u = 1 + n/nₛ, the layer's contribution to the short-circuit current is proportional to the integral of 1/u across it. A finite-element approximation uₕ has the error e = u − uₕ. The remainder from linearising 1/u about uₕ enters the remainder of the adjoint-weighted residual estimate of the current error.

In the first theorem, y1 is the ratio n/nₛ. In the second, y1 is the continuum value u and y2 is the finite-element value uₕ at the same point. All these quantities are assumed positive.
-/

open Real

namespace NetGenerationAndItsLinearisationRemainder

/-- For positive n/nₛ, the net generation as a fraction of the generation rate, 1 − U/G, equals 1/(1 + n/nₛ), which is 1/u. -/
theorem net_generation_fraction_eq_inverse_u (y1 : ℝ) (hy1 : 0 < y1) :
    1 - y1 / (1 + y1) = 1 / (1 + y1) := by
  field_simp
  ring

/-- For positive u and uₕ, with e = u − uₕ, the remainder of 1/u after linearisation about uₕ, namely 1/u − 1/uₕ + e/uₕ², equals e²/(u·uₕ²). -/
theorem linearisation_remainder_of_inverse_u (y1 y2 : ℝ) (hy1 : 0 < y1) (hy2 : 0 < y2) :
    1 / y1 - 1 / y2 + (y1 - y2) / y2 ^ 2 = (y1 - y2) ^ 2 / (y1 * y2 ^ 2) := by
  field_simp
  ring

end NetGenerationAndItsLinearisationRemainder
